import Mathlib

/-!
# Wet-to-dry pressure drop ratio of an irrigated packing below loading

Gas flows through a packing with dry void fraction ep and area ar per bed volume. A liquid film, unaffected by the gas, fills a fraction hs < ep of the bed, so the open fraction ε is ep when dry and ep − hs when wet. The gas has density rho and volume flow v per bed cross-section, so its speed is v/ε.

Three models for the frictional pressure drop per unit height are taken as premises, with dry values G1, G2 and G3. In the first, pressure balances wall drag with friction factor f. In the other two, pressure supplies the power lost in turbulent eddies, cc·rho·(v/ε)³/(eddy size) per gas volume, with cc a constant. The eddy size is the hydraulic radius ε/ar for G2 and a fixed length el for G3. The quantities rho, v, ar, f, cc and el are the same wet and dry.
-/

open Real

namespace WetToDryPressureDropRatio

/-- If the force balance gives the pressure drop per unit height as ar·f·rho·(v/ε)²/(2ε), the wet-to-dry ratio is 1/(1 − hs/ep)³. -/
theorem force_balance_pressure_drop_ratio_inverse_cube (rho ep hs v f ar G1 : ℝ) (hrho : 0 < rho) (hep : 0 < ep) (hhs : 0 < hs) (hv : 0 < v)
    (hf : 0 < f) (har : 0 < ar) (hne : 2 * (ep - hs) ≠ 0) (hne1 : ep - hs ≠ 0)
    (hne2 : (1 - hs / ep) ^ 3 ≠ 0) (eG1 : G1 = ar * f * rho * (v / ep) ^ 2 / (2 * ep)) :
    ar * f * rho * (v / (ep - hs)) ^ 2 / (2 * (ep - hs)) / G1 = 1 / (1 - hs / ep) ^ 3 := by
  subst eG1
  field_simp

/-- If the pressure drop per unit height is the dissipated power per bed volume divided by v, and the eddy size is the hydraulic radius ε/ar, the wet-to-dry ratio is 1/(1 − hs/ep)³. -/
theorem hydraulic_radius_eddies_pressure_drop_ratio_inverse_cube (rho ep hs v ar cc G2 : ℝ) (hrho : 0 < rho) (hep : 0 < ep) (hhs : 0 < hs) (hv : 0 < v)
    (har : 0 < ar) (hcc : 0 < cc) (hne : (ep - hs) / ar ≠ 0) (hne1 : ep - hs ≠ 0)
    (hne2 : (1 - hs / ep) ^ 3 ≠ 0) (eG2 : G2 = ep * cc * rho * (v / ep) ^ 3 / (ep / ar) / v) :
    (ep - hs) * cc * rho * (v / (ep - hs)) ^ 3 / ((ep - hs) / ar) / v / G2 = 1 / (1 - hs / ep) ^ 3 := by
  subst eG2
  field_simp

/-- If the pressure drop per unit height is the dissipated power per bed volume divided by v, and the eddy size is a fixed length el, the wet-to-dry ratio is 1/(1 − hs/ep)². -/
theorem fixed_eddy_length_pressure_drop_ratio_inverse_square (rho ep hs v cc el G3 : ℝ) (hrho : 0 < rho) (hep : 0 < ep) (hhs : 0 < hs) (hv : 0 < v)
    (hcc : 0 < cc) (hel : 0 < el) (hne : ep - hs ≠ 0) (hne1 : (1 - hs / ep) ^ 2 ≠ 0)
    (eG3 : G3 = ep * cc * rho * (v / ep) ^ 3 / el / v) :
    (ep - hs) * cc * rho * (v / (ep - hs)) ^ 3 / el / v / G3 = 1 / (1 - hs / ep) ^ 2 := by
  subst eG3
  field_simp

end WetToDryPressureDropRatio
